import Mathlib

/-!
# Small and large components of a free Dirac spinor

A free spin-1/2 particle of mass m > 0, such as a positron, obeys the Dirac equation (Dirac representation, ħ = c = 1). Its plane-wave spinor has a large and a small pair of components. The momentum has components px, py, pz and squared length psq = px² + py² + pz², and the energy is En = √(m² + psq). The squared ratio of the small pair's norm to the large pair's norm is rsq = (En − m)/(En + m). With kinetic energy Tk = En − m, the probability carried by the small pair is wT = rsq/(1 + rsq) = Tk/(2(Tk + m)), whose leading term for Tk ≪ m is Tk/(2m). The theorems take these expressions for rsq and wT as given and prove algebra and calculus steps about them.
-/

open Real

namespace SmallAndLargeComponentsOfA

/-- One plus the squared small-to-large norm ratio equals 2En/(En + m). -/
theorem one_add_squared_norm_ratio (px py pz m psq En rsq : ℝ) (hm : 0 < m) (hne : En + m ≠ 0)
    (epsq : psq = px ^ 2 + py ^ 2 + pz ^ 2) (eEn : En = √(m ^ 2 + psq))
    (ersq : rsq = (En - m) / (En + m)) :
    1 + rsq = 2 * En / (En + m) := by
  subst ersq eEn epsq
  field_simp
  ring

/-- One minus the squared small-to-large norm ratio equals 2m/(En + m). -/
theorem one_sub_squared_norm_ratio (px py pz m psq En rsq : ℝ) (hm : 0 < m) (hne : En + m ≠ 0)
    (epsq : psq = px ^ 2 + py ^ 2 + pz ^ 2) (eEn : En = √(m ^ 2 + psq))
    (ersq : rsq = (En - m) / (En + m)) :
    1 - rsq = 2 * m / (En + m) := by
  subst ersq eEn epsq
  field_simp
  ring

/-- At positive kinetic energy, the low-energy form Tk/(2m) divided by the exact small-pair probability wT equals 1 + Tk/m. -/
theorem low_energy_over_exact_small_pair_probability (m Tk wT : ℝ) (hm : 0 < m) (hTk : 0 < Tk) (ewT : wT = Tk / (2 * (Tk + m))) :
    Tk / (2 * m) / wT = 1 + Tk / m := by
  subst ewT
  field_simp
  ring

/-- At positive kinetic energy and fixed mass, the derivative of the small-pair probability Tk/(2(Tk + m)) with respect to Tk is m/(2(Tk + m)²). -/
theorem deriv_small_pair_probability_wrt_kinetic_energy (m Tk : ℝ) (hm : 0 < m) (hTk : 0 < Tk) :
    deriv (fun Tk ↦ Tk / (2 * (Tk + m))) Tk = m / (2 * (Tk + m) ^ 2) := by
  have hder : HasDerivAt (fun Tk ↦ Tk / (2 * (Tk + m))) _ Tk :=
    (hasDerivAt_id' _).fun_div (((hasDerivAt_id' _).add_const m).const_mul 2) (by positivity)
  rw [hder.deriv]
  field_simp
  ring

end SmallAndLargeComponentsOfA
